import Mathlib

/-!
# Landau expansion of a cubic crystal: identities from fourth to twelfth order

A cubic crystal has a uniform polar order parameter with components e1, e2, e3 and invariants J1 = Σeᵢ², J2 = Σeᵢ²eⱼ² (i<j), J3 = e1²e2²e3². The fourth-order Landau free energy is F4 = sa·J1/2 + su·J1²/4 + sv·Σeᵢ⁴/4. Write am = −sa for negative sa, vp for positive sv, and sg = su + sv.

F6T, F6O, F6R are F4 + sc·J3 along [100], [110], [111] at squared magnitude r = J1. F8 = F4 + sc·J3 + sk·J2²; sh multiplies the twelfth-order term J3².

The fractions n1, n2, n3 (nᵢ = eᵢ²/J1) are the roots z of z³ − z² + p·z = J3/J1³, where p = J2/J1². With pm denoting p and m = √(1−3pm), the left side has its local maximum at slo and minimum at shi.

On the monoclinic branch (√(r−2t), √t, √t), K2 is J2.
-/

open Real

namespace LandauExpansionOfACubicCrystal

/-- The quantity 1 − 3p equals half the sum of the squared pairwise differences of the fractions n1, n2, n3. -/
theorem one_sub_three_p_eq_half_sum_of_squares (e1 e2 e3 J1 n1 n2 n3 J2 p : ℝ) (he1 : 0 < e1) (he2 : 0 < e2) (he3 : 0 < e3)
    (eJ1 : J1 = e1 ^ 2 + e2 ^ 2 + e3 ^ 2) (en1 : n1 = e1 ^ 2 / J1) (en2 : n2 = e2 ^ 2 / J1)
    (en3 : n3 = e3 ^ 2 / J1) (eJ2 : J2 = e1 ^ 2 * e2 ^ 2 + e1 ^ 2 * e3 ^ 2 + e2 ^ 2 * e3 ^ 2)
    (ep : p = J2 / J1 ^ 2) :
    1 - 3 * p = ((n1 - n2) ^ 2 + (n1 - n3) ^ 2 + (n2 - n3) ^ 2) / 2 := by
  subst ep eJ2 en3 en2 en1 eJ1
  field_simp
  ring

/-- The cubic z³ − z² + pm·z − slo²(1 − 2slo), with slo = (1 − m)/3, factorises with a double root at slo and a remaining root at 1 − 2slo. -/
theorem direction_cubic_double_root_at_slo (z m pm slo : ℝ) (hz : 0 < z) (hm : 0 < m) (epm : pm = (1 - m ^ 2) / 3)
    (eslo : slo = (1 - m) / 3) :
    z ^ 3 - z ^ 2 + pm * z - slo ^ 2 * (1 - 2 * slo) = (z - slo) ^ 2 * (z - 1 + 2 * slo) := by
  subst eslo epm
  ring

/-- The cubic z³ − z² + pm·z − shi²(1 − 2shi), with shi = (1 + m)/3, factorises with a double root at shi and a remaining root at 1 − 2shi. -/
theorem direction_cubic_double_root_at_shi (z m pm shi : ℝ) (hz : 0 < z) (hm : 0 < m) (epm : pm = (1 - m ^ 2) / 3)
    (eshi : shi = (1 + m) / 3) :
    z ^ 3 - z ^ 2 + pm * z - shi ^ 2 * (1 - 2 * shi) = (z - shi) ^ 2 * (z - 1 + 2 * shi) := by
  subst eshi epm
  ring

/-- The sum of the fourth powers of the order parameter components equals J1² − 2·J2. -/
theorem sum_of_fourth_powers_in_invariants (e1 e2 e3 J1 J2 : ℝ) (he1 : 0 < e1) (he2 : 0 < e2) (he3 : 0 < e3)
    (eJ1 : J1 = e1 ^ 2 + e2 ^ 2 + e3 ^ 2)
    (eJ2 : J2 = e1 ^ 2 * e2 ^ 2 + e1 ^ 2 * e3 ^ 2 + e2 ^ 2 * e3 ^ 2) :
    e1 ^ 4 + e2 ^ 4 + e3 ^ 4 = J1 ^ 2 - 2 * J2 := by
  subst eJ2 eJ1
  ring

/-- At the same squared magnitude r, the sixth-order free energy along [100] exceeds that along [110] by vp·r²/8. -/
theorem sixth_order_tetragonal_minus_orthorhombic_energy (r am su sc vp F6O F6T : ℝ) (hr : 0 < r) (ham : 0 < am) (hsu : 0 < su) (hvp : 0 < vp)
    (eF6O : F6O = (-am) * ((√(r / 2)) ^ 2 + (√(r / 2)) ^ 2 + 0 ^ 2) / 2 + su * ((√(r / 2)) ^ 2 + (√(r / 2)) ^ 2 + 0 ^ 2) ^ 2 / 4 + vp * ((√(r / 2)) ^ 4 + (√(r / 2)) ^ 4 + 0 ^ 4) / 4 + sc * ((√(r / 2)) ^ 2 * (√(r / 2)) ^ 2 * 0 ^ 2))
    (eF6T : F6T = (-am) * ((√r) ^ 2 + 0 ^ 2 + 0 ^ 2) / 2 + su * ((√r) ^ 2 + 0 ^ 2 + 0 ^ 2) ^ 2 / 4 + vp * ((√r) ^ 4 + 0 ^ 4 + 0 ^ 4) / 4 + sc * ((√r) ^ 2 * 0 ^ 2 * 0 ^ 2)) :
    F6T - F6O = vp * r ^ 2 / 8 := by
  subst eF6T eF6O
  grind

/-- At the same squared magnitude r, the sixth-order free energy along [111] minus that along [110] equals −vp·r²/24 + sc·r³/27. -/
theorem sixth_order_rhombohedral_minus_orthorhombic_energy (r am su sc vp F6O F6R : ℝ) (hr : 0 < r) (ham : 0 < am) (hsu : 0 < su) (hvp : 0 < vp)
    (eF6O : F6O = (-am) * ((√(r / 2)) ^ 2 + (√(r / 2)) ^ 2 + 0 ^ 2) / 2 + su * ((√(r / 2)) ^ 2 + (√(r / 2)) ^ 2 + 0 ^ 2) ^ 2 / 4 + vp * ((√(r / 2)) ^ 4 + (√(r / 2)) ^ 4 + 0 ^ 4) / 4 + sc * ((√(r / 2)) ^ 2 * (√(r / 2)) ^ 2 * 0 ^ 2))
    (eF6R : F6R = (-am) * ((√(r / 3)) ^ 2 + (√(r / 3)) ^ 2 + (√(r / 3)) ^ 2) / 2 + su * ((√(r / 3)) ^ 2 + (√(r / 3)) ^ 2 + (√(r / 3)) ^ 2) ^ 2 / 4 + vp * ((√(r / 3)) ^ 4 + (√(r / 3)) ^ 4 + (√(r / 3)) ^ 4) / 4 + sc * ((√(r / 3)) ^ 2 * (√(r / 3)) ^ 2 * (√(r / 3)) ^ 2)) :
    F6R - F6O = (-vp) * r ^ 2 / 24 + sc * r ^ 3 / 27 := by
  subst eF6R eF6O
  grind

/-- Along [111], the sixth-order free energy minus its quadratic term −am·r/2 equals (su + vp/3)·r²/4 + sc·r³/27. -/
theorem sixth_order_rhombohedral_energy_minus_quadratic_term (r am su sc vp F6R : ℝ) (hr : 0 < r) (ham : 0 < am) (hsu : 0 < su) (hvp : 0 < vp)
    (eF6R : F6R = (-am) * ((√(r / 3)) ^ 2 + (√(r / 3)) ^ 2 + (√(r / 3)) ^ 2) / 2 + su * ((√(r / 3)) ^ 2 + (√(r / 3)) ^ 2 + (√(r / 3)) ^ 2) ^ 2 / 4 + vp * ((√(r / 3)) ^ 4 + (√(r / 3)) ^ 4 + (√(r / 3)) ^ 4) / 4 + sc * ((√(r / 3)) ^ 2 * (√(r / 3)) ^ 2 * (√(r / 3)) ^ 2)) :
    F6R + am * r / 2 = (su + vp / 3) * r ^ 2 / 4 + sc * r ^ 3 / 27 := by
  subst eF6R
  grind

/-- At sc = 9·vp·(su + vp/2)/(4·am), the expression −9·am·vp/(16·sc), used as a lower bound on the [111] energy at small r, equals −am²/(4(su + vp/2)), the expression for the lowest [110] energy. -/
theorem rhombohedral_bound_eq_orthorhombic_minimum_at_threshold (am su vp : ℝ) (ham : 0 < am) (hsu : 0 < su) (hvp : 0 < vp) :
    (-9) * am * vp / (16 * (9 * vp * (su + vp / 2) / (4 * am))) = (-am ^ 2) / (4 * (su + vp / 2)) := by
  field_simp
  ring

/-- The eighth-order free energy F4 + sc·J3 + sk·J2² equals −am·J1/2 + (su + vp)·J1²/4 − vp·J2/2 + sc·J3 + sk·J2², with the invariants written out in components. -/
theorem eighth_order_energy_in_invariants (e1 e2 e3 am su sk sc vp J1 F4 J2 J3 : ℝ) (he1 : 0 < e1) (he2 : 0 < e2) (he3 : 0 < e3)
    (ham : 0 < am) (hsu : 0 < su) (hsk : 0 < sk) (hvp : 0 < vp)
    (eJ1 : J1 = e1 ^ 2 + e2 ^ 2 + e3 ^ 2)
    (eF4 : F4 = (-am) * J1 / 2 + su * J1 ^ 2 / 4 + vp * (e1 ^ 4 + e2 ^ 4 + e3 ^ 4) / 4)
    (eJ2 : J2 = e1 ^ 2 * e2 ^ 2 + e1 ^ 2 * e3 ^ 2 + e2 ^ 2 * e3 ^ 2)
    (eJ3 : J3 = e1 ^ 2 * e2 ^ 2 * e3 ^ 2) :
    (-am) * (e1 ^ 2 + e2 ^ 2 + e3 ^ 2) / 2 + (su + vp) * (e1 ^ 2 + e2 ^ 2 + e3 ^ 2) ^ 2 / 4 - vp * (e1 ^ 2 * e2 ^ 2 + e1 ^ 2 * e3 ^ 2 + e2 ^ 2 * e3 ^ 2) / 2 + sc * (e1 ^ 2 * e2 ^ 2 * e3 ^ 2) + sk * (e1 ^ 2 * e2 ^ 2 + e1 ^ 2 * e3 ^ 2 + e2 ^ 2 * e3 ^ 2) ^ 2 = F4 + sc * J3 + sk * J2 ^ 2 := by
  subst eJ3 eJ2 eF4 eJ1
  ring

/-- Completing the squares in J1 and J2 writes F8 as sg·(J1 + sa/sg)²/4 + sk·(J2 − sv/(4sk))² + sc·J3 plus the constant −sa²/(4sg) − sv²/(16sk). -/
theorem eighth_order_energy_completed_squares (e1 e2 e3 sg sk sa sv sc J1 J2 J3 F8 : ℝ) (he1 : 0 < e1) (he2 : 0 < e2) (he3 : 0 < e3)
    (hsg : 0 < sg) (hsk : 0 < sk) (eJ1 : J1 = e1 ^ 2 + e2 ^ 2 + e3 ^ 2)
    (eJ2 : J2 = e1 ^ 2 * e2 ^ 2 + e1 ^ 2 * e3 ^ 2 + e2 ^ 2 * e3 ^ 2)
    (eJ3 : J3 = e1 ^ 2 * e2 ^ 2 * e3 ^ 2)
    (eF8 : F8 = sa * J1 / 2 + sg * J1 ^ 2 / 4 - sv * J2 / 2 + sc * J3 + sk * J2 ^ 2) :
    F8 = sg * (J1 + sa / sg) ^ 2 / 4 + sk * (J2 - sv / (4 * sk)) ^ 2 + sc * J3 - sa ^ 2 / (4 * sg) - sv ^ 2 / (16 * sk) := by
  subst eF8 eJ3 eJ2 eJ1
  field_simp
  ring

/-- For positive sg, sk and sh, the twelfth-order free energy F8 + sh·J3² is a constant plus three positively weighted squares, centred at J1 = −sa/sg, J2 = sv/(4sk) and J3 = −sc/(2sh). -/
theorem twelfth_order_energy_completed_squares (e1 e2 e3 sg sk sh sa sv sc J1 J2 J3 F8 : ℝ) (he1 : 0 < e1) (he2 : 0 < e2) (he3 : 0 < e3)
    (hsg : 0 < sg) (hsk : 0 < sk) (hsh : 0 < sh) (eJ1 : J1 = e1 ^ 2 + e2 ^ 2 + e3 ^ 2)
    (eJ2 : J2 = e1 ^ 2 * e2 ^ 2 + e1 ^ 2 * e3 ^ 2 + e2 ^ 2 * e3 ^ 2)
    (eJ3 : J3 = e1 ^ 2 * e2 ^ 2 * e3 ^ 2)
    (eF8 : F8 = sa * J1 / 2 + sg * J1 ^ 2 / 4 - sv * J2 / 2 + sc * J3 + sk * J2 ^ 2) :
    F8 + sh * J3 ^ 2 = sg * (J1 + sa / sg) ^ 2 / 4 + sk * (J2 - sv / (4 * sk)) ^ 2 + sh * (J3 + sc / (2 * sh)) ^ 2 - sa ^ 2 / (4 * sg) - sv ^ 2 / (16 * sk) - sc ^ 2 / (4 * sh) := by
  subst eF8 eJ3 eJ2 eJ1
  field_simp
  ring

/-- On the monoclinic branch, the derivative of the eighth-order free energy with respect to the squared magnitude r at fixed t is (sa + sg·r)/2 + 2t·(2sk·K2 − sv/2) + sc·t². -/
theorem monoclinic_energy_derivative_in_squared_magnitude (r t sg sk sa sv sc K2 : ℝ) (hr : 0 < r) (ht : 0 < t) (hsg : 0 < sg) (hsk : 0 < sk)
    (eK2 : K2 = 2 * r * t - 3 * t ^ 2) :
    deriv (fun r ↦ sa * r / 2 + sg * r ^ 2 / 4 - sv * (2 * r * t - 3 * t ^ 2) / 2 + sc * (t ^ 2 * (r - 2 * t)) + sk * (2 * r * t - 3 * t ^ 2) ^ 2) r = (sa + sg * r) / 2 + 2 * t * (2 * sk * K2 - sv / 2) + sc * t ^ 2 := by
  subst eK2
  have hder : HasDerivAt (fun r ↦ sa * r / 2 + sg * r ^ 2 / 4 - sv * (2 * r * t - 3 * t ^ 2) / 2 + sc * (t ^ 2 * (r - 2 * t)) + sk * (2 * r * t - 3 * t ^ 2) ^ 2) _ r :=
    ((((((hasDerivAt_id' _).const_mul sa).div_const 2).fun_add ((((hasDerivAt_id' _).fun_pow 2).const_mul sg).div_const 4)).fun_sub ((((((hasDerivAt_id' _).const_mul 2).mul_const t).sub_const (3 * t ^ 2)).const_mul sv).div_const 2)).fun_add ((((hasDerivAt_id' _).sub_const (2 * t)).const_mul (t ^ 2)).const_mul sc)).fun_add ((((((hasDerivAt_id' _).const_mul 2).mul_const t).sub_const (3 * t ^ 2)).fun_pow 2).const_mul sk)
  rw [hder.deriv]
  ring

end LandauExpansionOfACubicCrystal
